import Mathlib

/-!
# Charge pumping: trap emission rates and the sensitivity of the frequency intercept

In charge pumping on a MOSFET, interface traps exchange electrons and holes with the silicon bands. In equilibrium, with Boltzmann statistics and trap degeneracy factor one, capture and emission balance for each carrier. Energies are measured from the intrinsic level at the surface in units of kT: x for the trap, xF for the Fermi level. Ffd is the probability that the trap holds an electron, s1 and s2 are the capture cross sections for electrons and holes, v0 is the thermal velocity and n0 the intrinsic carrier density.

The pumped charge per cycle is fitted by a straight line against ln f, where f is the gate frequency. For three frequencies equally spaced in ln f, q1 is the mean charge per cycle and sl the slope of the line. The line reaches zero charge at f₀, with ln(f₀/f₂) = −q1/sl, where f₂ is the middle frequency.
-/

open Real

namespace ChargePumpingTrapEmissionRatesAnd

/-- The electron emission rate that balances electron capture in equilibrium equals s1·v0·n0·exp(x), which does not contain the Fermi level. -/
theorem electron_emission_rate_from_detailed_balance (x xF s1 v0 n0 Ffd : ℝ) (hs1 : 0 < s1) (hv0 : 0 < v0) (hn0 : 0 < n0)
    (eFfd : Ffd = 1 / (1 + exp (x - xF))) :
    s1 * v0 * n0 * exp xF * (1 - Ffd) / Ffd = s1 * v0 * n0 * exp x := by
  subst eFfd
  simp only [Real.exp_add, Real.exp_sub, Real.exp_neg]
  field_simp
  ring

/-- The hole emission rate that balances hole capture in equilibrium equals s2·v0·n0·exp(−x), which does not contain the Fermi level. -/
theorem hole_emission_rate_from_detailed_balance (x xF s2 v0 n0 Ffd : ℝ) (hs2 : 0 < s2) (hv0 : 0 < v0) (hn0 : 0 < n0) (hne : 1 - Ffd ≠ 0)
    (eFfd : Ffd = 1 / (1 + exp (x - xF))) :
    s2 * v0 * n0 * exp (-xF) * Ffd / (1 - Ffd) = s2 * v0 * n0 * exp (-x) := by
  subst eFfd
  simp only [Real.exp_add, Real.exp_sub, Real.exp_neg]
  field_simp
  ring

/-- At fixed mean charge, the derivative of ln(f₀/f₂) = −q1/sl with respect to the slope sl, multiplied by sl, equals q1/sl. -/
theorem log_sensitivity_of_intercept_to_slope (q1 sl : ℝ) (hq1 : 0 < q1) (hsl : 0 < sl) :
    sl * deriv (fun sl ↦ (-q1) / sl) sl = q1 / sl := by
  have hder : HasDerivAt (fun sl ↦ (-q1) / sl) _ sl :=
    (hasDerivAt_const _ (-q1)).fun_div (hasDerivAt_id' _) (by positivity)
  rw [hder.deriv]
  field_simp
  ring

end ChargePumpingTrapEmissionRatesAnd
